import Mathlib

/-!
# Entropy production in the gas film during bismuth condensation

Dilute ideal bismuth vapour diffuses through a stagnant nitrogen film and condenses by Hertz–Knudsen kinetics, steadily and isothermally. The Bi pressures are p_b (bulk), p_s (surface) and p_eq (equilibrium).

In the first theorem, yJ is the molar flux toward the surface, yR the gas constant, ys0 the vapour's molar entropy at standard pressure yp0, yps = p_s, yu = p_b − p_s, yd the film thickness and yz the distance from the surface. The pressure profile is linear. Entropy production per volume is −yJ times the yz-derivative of the molar entropy.

In the second, yw is the surface's share of the series resistance of film and surface, and yu instead means p_b/p_eq − 1. The film's entropy production per area is J∞·yR·(1−yw)·ln[(1+yu)/(1+yw·yu)], where J∞ is the flux at surface equilibrium.
-/

open Real

namespace EntropyProductionInTheGasFilm

/-- For the linear pressure profile p = yps + yu·yz/yd, with all quantities positive, −yJ times the derivative of the molar entropy ys0 − yR·ln(p/yp0) with respect to yz equals yJ·yR·(yu/yd)/p. This is the entropy production per unit volume in the film. -/
theorem local_entropy_production_for_linear_pressure_profile (yJ yR ys0 yp0 yps yu yd yz : ℝ) (hyJ : 0 < yJ) (hyR : 0 < yR) (hys0 : 0 < ys0)
    (hyp0 : 0 < yp0) (hyps : 0 < yps) (hyu : 0 < yu) (hyd : 0 < yd) (hyz : 0 < yz) :
    (-yJ) * deriv (fun yz ↦ ys0 - yR * log ((yps + yu * yz / yd) / yp0)) yz = yJ * yR * (yu / yd) / (yps + yu * yz / yd) := by
  have hder : HasDerivAt (fun yz ↦ ys0 - yR * log ((yps + yu * yz / yd) / yp0)) _ yz :=
    (((((((hasDerivAt_id' _).const_mul yu).div_const yd).const_add yps).div_const yp0).log (by positivity)).const_mul yR).const_sub ys0
  rw [hder.deriv]
  field_simp

/-- For positive supersaturation yu and positive surface resistance share yw, the film's entropy production per area in units of J∞·yR, (1 − yw)·ln[(1 + yu)/(1 + yw·yu)], has the derivative −ln[(1 + yu)/(1 + yw·yu)] − (1 − yw)·yu/(1 + yw·yu) with respect to yw at fixed yu. -/
theorem diffusion_entropy_production_deriv_wrt_surface_resistance_share (yu yw : ℝ) (hyu : 0 < yu) (hyw : 0 < yw) :
    deriv (fun yw ↦ (1 - yw) * log ((1 + yu) / (1 + yw * yu))) yw = (-log ((1 + yu) / (1 + yw * yu))) - (1 - yw) * yu / (1 + yw * yu) := by
  have hder : HasDerivAt (fun yw ↦ (1 - yw) * log ((1 + yu) / (1 + yw * yu))) _ yw :=
    ((hasDerivAt_id' _).const_sub 1).fun_mul (((hasDerivAt_const _ (1 + yu)).fun_div (((hasDerivAt_id' _).mul_const yu).const_add 1) (by positivity)).log (by positivity))
  rw [hder.deriv]
  field_simp
  ring

end EntropyProductionInTheGasFilm
